import Mathlib

/-!
# Precession of two antiparallel sublattices in a magnetic field

Two magnetic sublattices with magnetisations of fixed magnitudes M1 and M2 are held rigidly antiparallel along a common unit vector n, which points along the first magnetisation. Their gyromagnetic ratios are g1 and g2, and each angular-momentum density is minus the magnetisation divided by the gyromagnetic ratio. A uniform field of magnitude B points along z. The exchange torques cancel in the sum, so only the field changes the total angular momentum.

The net magnetisation along n is M1 − M2. The quantity sd = M1/g1 − M2/g2 is minus the component of the total angular-momentum density along n. The angle between n and z is th, the time is t, and w0 = (M1 − M2)B/sd is the angular frequency of precession, positive from x towards y. The ratio M2/M1 is r.
-/

open Real

namespace PrecessionOfTwoAntiparallelSublatticesIn

/-- When n precesses about the field at angular frequency w0 and constant angle th, the x component of the total angular-momentum density changes at a rate equal to the x component of the field's torque density. The net angular momentum is assumed to be nonzero. -/
theorem angular_momentum_rate_eq_field_torque_x (g1 g2 M1 M2 B t th sd w0 : ℝ) (hg1 : 0 < g1) (hg2 : 0 < g2) (hM1 : 0 < M1)
    (hM2 : 0 < M2) (hB : 0 < B) (ht : 0 < t) (hth : 0 < th) (hne : sd ≠ 0)
    (hne1 : M1 / g1 - M2 / g2 ≠ 0) (esd : sd = M1 / g1 - M2 / g2)
    (ew0 : w0 = (M1 - M2) * B / sd) :
    deriv (fun t ↦ (-(M1 / g1 - M2 / g2)) * sin th * cos ((M1 - M2) * B / (M1 / g1 - M2 / g2) * t)) t = (M1 - M2) * B * sin th * sin (w0 * t) := by
  subst ew0 esd
  have hder : HasDerivAt (fun t ↦ (-(M1 / g1 - M2 / g2)) * sin th * cos ((M1 - M2) * B / (M1 / g1 - M2 / g2) * t)) _ t :=
    ((hasDerivAt_id' _).const_mul ((M1 - M2) * B / (M1 / g1 - M2 / g2))).cos.const_mul ((-(M1 / g1 - M2 / g2)) * sin th)
  rw [hder.deriv]
  grind

/-- The effective gyromagnetic ratio (M1 − M2)/(M1/g1 − M2/g2), with M2 = r M1, equals g1 g2 (1 − r)/(g2 − g1 r). -/
theorem effective_gyromagnetic_ratio_eq_magnetisation_ratio_form (g1 g2 M1 r : ℝ) (hg1 : 0 < g1) (hg2 : 0 < g2) (hM1 : 0 < M1) (hr : 0 < r)
    (hne : M1 / g1 - r * M1 / g2 ≠ 0) (hne1 : g2 - g1 * r ≠ 0) :
    (M1 - r * M1) / (M1 / g1 - r * M1 / g2) = g1 * g2 * (1 - r) / (g2 - g1 * r) := by
  field_simp

end PrecessionOfTwoAntiparallelSublatticesIn
